import Mathlib

/-!
# Pressure and bridge function of hard rods on a line

Hard rods of length σ on a line have number density ρ, packing fraction eta = ρσ and inverse temperature β. Both Pe and P denote eta/(1−eta), and x is the separation divided by σ. Percus's functional gives fex, which is βσ times the excess free energy per unit length.

A fixed rod creates the density profile ρg, where g = 1+h is the pair distribution function. Along the path ρ(1+lam·h), the one-body direct correlation function changes by Φ(lam). These results are taken as given: in the core (0≤x≤1), Φ(lam) = ln(1+lam·P) + (1−x)·lam·P(1+P)/(1+lam·P); outside, Φ(lam) = ln(1+lam·h), with g = (1+P)exp(−P(x−1)) for 1<x≤2.

The indirect correlation function is γ = Φ′(0), the derivative being with respect to lam, and the bridge function is B = Φ(1)−γ. Their core expressions are gin and Bin respectively, and Bc is B at contact, x = 1.
-/

open Real

namespace PressureAndBridgeFunctionOfHard

/-- For fex = −eta·ln(1−eta), the reduced pressure βpσ = eta + eta·d(fex)/d(eta) − fex equals eta/(1−eta). -/
theorem reduced_pressure_from_excess_free_energy (eta Pe fex : ℝ) (heta : 0 < eta) (hne : 1 - eta ≠ 0) (ePe : Pe = eta / (1 - eta))
    (efex : fex = (-eta) * log (1 - eta)) :
    eta + eta * deriv (fun eta ↦ (-eta) * log (1 - eta)) eta - fex = Pe := by
  subst efex ePe
  have hder : HasDerivAt (fun eta ↦ (-eta) * log (1 - eta)) _ eta :=
    (hasDerivAt_id' _).fun_neg.fun_mul (((hasDerivAt_id' _).const_sub 1).log hne)
  rw [hder.deriv]
  field_simp
  ring

/-- The derivative of the core expression for Φ with respect to lam at lam = 0 is (1+P)(1+P(1−x)) − 1, the indirect correlation function in the core. -/
theorem core_path_slope_eq_indirect_correlation (x P gin : ℝ) (hx : 0 < x) (hP : 0 < P) (hne : 1 + 0 * P ≠ 0)
    (egin : gin = (1 + P) * (1 + P * (1 - x)) - 1) :
    deriv (fun lam ↦ log (1 + lam * P) + (1 - x) * lam * P * (1 + P) / (1 + lam * P)) 0 = gin := by
  subst egin
  have hder : HasDerivAt (fun lam ↦ log (1 + lam * P) + (1 - x) * lam * P * (1 + P) / (1 + lam * P)) _ 0 :=
    ((((hasDerivAt_id' _).mul_const P).const_add 1).log (by positivity)).fun_add (((((hasDerivAt_id' _).const_mul (1 - x)).mul_const P).mul_const (1 + P)).fun_div (((hasDerivAt_id' _).mul_const P).const_add 1) (by positivity))
  rw [hder.deriv]
  ring

/-- Subtracting the indirect correlation function gin from the core expression for Φ(1) gives the bridge function in the core, ln(1+P) − P − P²(1−x). -/
theorem bridge_function_in_core (x P Bin gin : ℝ) (hx : 0 < x) (hP : 0 < P)
    (eBin : Bin = log (1 + P) - P - P ^ 2 * (1 - x))
    (egin : gin = (1 + P) * (1 + P * (1 - x)) - 1) :
    log (1 + 1 * P) + (1 - x) * 1 * P * (1 + P) / (1 + 1 * P) - gin = Bin := by
  subst egin eBin
  field_simp
  ring

/-- At x = 2, the bridge function ln g − (g−1), written out with the first-shell form of g, equals its contact value Bc plus 1 − (1+P)exp(−P). -/
theorem bridge_function_at_end_of_first_shell (P Bc : ℝ) (hP : 0 < P) (eBc : Bc = log (1 + P) - P - P ^ 2 * (1 - 1)) :
    log (1 + P) - P * (2 - 1) - ((1 + P) * exp ((-P) * (2 - 1)) - 1) = Bc + 1 - (1 + P) * exp (-P) := by
  subst eBc
  ring

end PressureAndBridgeFunctionOfHard
